import Mathlib

/-!
# Embedded-atom energies: lost neighbours and the fcc (111) surface

In the embedded-atom model, an atom's energy is an embedding function F of the density at its site plus half the pair energies of its bonds. Only nearest neighbours interact, and remaining distances stay fixed. Each neighbour contributes density ff and pair energy ph; rho is the density, and Dd and cg are coefficients in F = −Dd·√rho + cg·rho. A bulk atom has ZZ neighbours, and losing nn of them costs it dE. Evac is the unrelaxed vacancy formation energy, with the removed atom returned to the bulk. The coefficients c1, c2, c3 define F = c1·ρ + c2·ρ²/2 + c3·ρ³/6.

For an fcc (111) surface, with F expanded to second order, the surface energy divided by its bond-counting value is 1 + u/x². Here x = −r·f′(r)/f(r) for the density function f at neighbour distance r, and u = 3Ω(C₁₂ − C₄₄)/(4·Evac), with atomic volume Ω and elastic constants C₁₂, C₄₄.
-/

open Real

namespace EmbeddedAtomEnergiesLostNeighboursAnd

/-- For a square-root embedding function, adding cg·rho to it and subtracting 2·cg·ff from the pair energy leaves the effective pair energy ph + 2·ff·F′(rho) unchanged. -/
theorem effective_pair_energy_invariant_under_linear_trade (ff ph rho cg Dd : ℝ) (hff : 0 < ff) (hph : 0 < ph) (hrho : 0 < rho) (hcg : 0 < cg)
    (hDd : 0 < Dd) :
    ph - 2 * cg * ff + 2 * ff * deriv (fun rho ↦ (-Dd) * √rho + cg * rho) rho = ph + 2 * ff * deriv (fun rho ↦ (-Dd) * √rho) rho := by
  have hder1 : HasDerivAt (fun rho ↦ (-Dd) * √rho + cg * rho) _ rho :=
    (((hasDerivAt_id' _).sqrt (by positivity)).const_mul (-Dd)).fun_add ((hasDerivAt_id' _).const_mul cg)
  have hder2 : HasDerivAt (fun rho ↦ (-Dd) * √rho) _ rho :=
    ((hasDerivAt_id' _).sqrt (by positivity)).const_mul (-Dd)
  rw [hder1.deriv, hder2.deriv]
  ring

/-- For a cubic embedding function, the cost of losing nn neighbours is nn/ZZ times the vacancy formation energy, plus a term in the second derivative of F at the bulk density and a term in its third derivative c3. -/
theorem neighbour_loss_energy_from_vacancy_energy_cubic_embedding (nn ZZ ff ph c1 c2 c3 Evac dE : ℝ) (hnn : 0 < nn) (hZZ : 0 < ZZ) (hff : 0 < ff)
    (hph : 0 < ph) (hc1 : 0 < c1) (hc2 : 0 < c2) (hc3 : 0 < c3)
    (eEvac : Evac = ZZ * ((-1) * ph / 2 + (c1 * ((ZZ - 1) * ff) + c2 * ((ZZ - 1) * ff) ^ 2 / 2 + c3 * ((ZZ - 1) * ff) ^ 3 / 6) - (c1 * (ZZ * ff) + c2 * (ZZ * ff) ^ 2 / 2 + c3 * (ZZ * ff) ^ 3 / 6)))
    (edE : dE = (-nn) * ph / 2 + (c1 * ((ZZ - nn) * ff) + c2 * ((ZZ - nn) * ff) ^ 2 / 2 + c3 * ((ZZ - nn) * ff) ^ 3 / 6) - (c1 * (ZZ * ff) + c2 * (ZZ * ff) ^ 2 / 2 + c3 * (ZZ * ff) ^ 3 / 6)) :
    dE = nn * Evac / ZZ + (c2 + c3 * ZZ * ff) * ff ^ 2 * nn * (nn - 1) / 2 - c3 * ff ^ 3 * nn * (nn ^ 2 - 1) / 6 := by
  subst edE eEvac
  field_simp
  ring

/-- At fixed u, the logarithmic derivative of the surface energy ratio 1 + u/x² with respect to ln x is −2q/(1 + q), where q = u/x². -/
theorem log_derivative_of_surface_energy_wrt_decay_exponent (u x : ℝ) (hu : 0 < u) (hx : 0 < x) :
    x * deriv (fun x ↦ log (1 + u / x ^ 2)) x = (-2) * (u / x ^ 2) / (1 + u / x ^ 2) := by
  have hder : HasDerivAt (fun x ↦ log (1 + u / x ^ 2)) _ x :=
    (((hasDerivAt_const _ u).fun_div ((hasDerivAt_id' _).fun_pow 2) (by positivity)).const_add 1).log (by positivity)
  rw [hder.deriv]
  field_simp
  ring

end EmbeddedAtomEnergiesLostNeighboursAnd
